import Mathlib

/-!
# Size-independent pad hardness at which an embedded sphere first yields a film

A fully yielding pad exerts a uniform pressure Hs, its hardness, on one hemisphere of an elastic sphere of radius Rs, pressing it against a metal film with load π·Rs²·Hs. The contact is a frictionless, adhesion-free Hertz contact of radius aa ≪ Rs, and r is the distance from its axis. Ek is the contact modulus: 1/Ek sums (1 − ν²)/E over both bodies (E Young's modulus, ν Poisson ratio).

With ε = aa/Rs, the Hertz relations are taken as given: peak pressure p₀ = 2·Ek·ε/π, force (4/3)·Ek·Rs²·ε³, and summed surface displacement π·p₀·(2·aa² − r²)/(4·aa·Ek) inside the contact. Force balance gives ε³ = 3π·Hs/(4·Ek). The film first yields at p₀ = cs·Ys, where Ys is its size-independent uniaxial yield stress and cs is the ratio of p₀ to its largest von Mises stress. The theorems verify algebraic steps, with all variables positive.
-/

open Real

namespace SizeIndependentPadHardnessAtWhich

/-- With peak pressure p₀ = 2·Ek·aa/(π·Rs), the expression for the summed surface displacement inside the contact equals the approach aa²/Rs minus the undeformed gap r²/(2·Rs). -/
theorem hertz_displacement_eq_approach_sub_initial_gap (Rs Ek aa r : ℝ) (hRs : 0 < Rs) (hEk : 0 < Ek) (haa : 0 < aa) (hr : 0 < r) :
    π * (2 * Ek * aa / (π * Rs)) * (2 * aa ^ 2 - r ^ 2) / (4 * aa * Ek) = aa ^ 2 / Rs - r ^ 2 / (2 * Rs) := by
  field_simp
  ring

/-- Inserting the force-balance value ε³ = 3π·Hs/(4·Ek) into the cubed peak pressure (2·Ek/π)³·ε³ gives 6·Hs·Ek²/π², which does not contain the particle radius. -/
theorem peak_pressure_cubed_at_force_balance (Hs Ek : ℝ) (hHs : 0 < Hs) (hEk : 0 < Ek) :
    (2 * Ek / π) ^ 3 * (3 * π * Hs / (4 * Ek)) = 6 * Hs * Ek ^ 2 / π ^ 2 := by
  field_simp
  ring

/-- The Hertz force at the first-yield value ε = π·cs·Ys/(2·Ek), divided by the projected area π·Rs², equals π²·(cs·Ys)³/(6·Ek²). This threshold pad hardness does not contain the particle radius Rs. -/
theorem threshold_pad_hardness_independent_of_radius (Rs Ek Ys cs : ℝ) (hRs : 0 < Rs) (hEk : 0 < Ek) (hYs : 0 < Ys) (hcs : 0 < cs) :
    4 * Ek * Rs ^ 2 * (π * cs * Ys / (2 * Ek)) ^ 3 / 3 / (π * Rs ^ 2) = π ^ 2 * (cs * Ys) ^ 3 / (6 * Ek ^ 2) := by
  field_simp
  ring

end SizeIndependentPadHardnessAtWhich
